import Mathlib

/-!
# Saturation voltage and depth profiles of the potential in a floating-gate cell

An n-channel floating-gate cell has a fully depleted silicon film (thickness a) under a tunnel oxide (thickness b). With velocity saturation and the gradual-channel approximation, the saturation voltage is V_dsat = P·W/(P + W). Here P is the saturation field times the channel length from source to saturation point, and W is the floating-gate overdrive.

In the pinched-off region, the potential minus its laterally uniform part, u, obeys Laplace's equation. The floating gate is an equipotential, and no flux enters the buried oxide beneath the film. U0 is u at the film–oxide interface, and U2 is the second derivative of this interface value along the channel. With y the depth below the interface and s = y + b, the first correction to the thin-layer profiles gives u = U0 + U2·(a·y − y²/2) in the film and u = U0·s/b + U2·s·(b² − s²)/(6b) in the oxide.
-/

open Real

namespace SaturationVoltageAndDepthProfilesOf

/-- For positive P and W, the derivative of the saturation voltage V_dsat = P·W/(P + W) with respect to P, at fixed overdrive W, equals (1 − V_dsat/W)². -/
theorem saturation_voltage_derivative (P W : ℝ) (hP : 0 < P) (hW : 0 < W) :
    deriv (fun P ↦ P * W / (P + W)) P = (1 - P * W / (P + W) / W) ^ 2 := by
  have hder : HasDerivAt (fun P ↦ P * W / (P + W)) _ P :=
    ((hasDerivAt_id' _).mul_const W).fun_div ((hasDerivAt_id' _).add_const W) (by positivity)
  rw [hder.deriv]
  field_simp
  ring

/-- For positive a, U0 and U2, the corrected potential profile in the film has zero derivative with respect to the depth y at y = a, where the film meets the buried oxide. -/
theorem film_profile_zero_slope_at_buried_oxide (a U0 U2 : ℝ) (ha : 0 < a) (hU0 : 0 < U0) (hU2 : 0 < U2) :
    deriv (fun y ↦ U0 + U2 * (a * y - y ^ 2 / 2)) a = 0 := by
  have hder : HasDerivAt (fun y ↦ U0 + U2 * (a * y - y ^ 2 / 2)) _ a :=
    ((((hasDerivAt_id' _).const_mul a).fun_sub (((hasDerivAt_id' _).fun_pow 2).div_const 2)).const_mul U2).const_add U0
  rw [hder.deriv]
  ring

/-- For positive b, U0 and U2, the corrected potential profile in the tunnel oxide takes the value U0 at the film–oxide interface, s = b. -/
theorem oxide_profile_takes_interface_value (b U0 U2 : ℝ) (hb : 0 < b) (hU0 : 0 < U0) (hU2 : 0 < U2) :
    U0 * b / b + U2 * b * (b ^ 2 - b ^ 2) / (6 * b) = U0 := by
  field_simp
  ring

end SaturationVoltageAndDepthProfilesOf
